import Mathlib

/-!
# Breit-Rabi levels of a donor with arbitrary nuclear spin

A neutral donor binds one electron of spin 1/2 in a fixed, nondegenerate orbital state; its nucleus has spin quantum number s. In a static field b along z, the spin Hamiltonian is H = p·b·S_z − r·b·I_z + a·S·I, with dimensionless spin operators S and I. Here p = gₑμ_B and r = gₙμ_N are the electron and nuclear g-factors times their magnetons, and a is the isotropic hyperfine coupling energy. All three are taken positive.

The total projection S_z + I_z is conserved, with eigenvalue q. For |q| ≤ s − 1/2 two product states share the same q. In their 2 × 2 block, dlt is the diagonal element for electron spin up minus that for spin down, kap is twice the off-diagonal element, and Rm is the separation of the two levels, −a/4 − r·b·q ± Rm/2.
-/

open Real

namespace BreitRabiLevelsOfADonor

/-- At total projection −(s + 1/2), the level formula with −((p + r)b + aq)/2 as its root term gives the energy of the stretched state with electron spin down and nuclear projection −s. -/
theorem stretched_spin_down_energy_eq_level_formula (a b p r s : ℝ) (ha : 0 < a) (hb : 0 < b) (hp : 0 < p) (hr : 0 < r) (hs : 0 < s) :
    (-a) / 4 - r * b * ((-s) - 1 / 2) - ((p + r) * b + a * ((-s) - 1 / 2)) / 2 = (-p) * b / 2 + r * b * s + a * s / 2 := by
  ring

/-- For positive q and nonzero Rm, the derivative of the upper level's energy with respect to the field b is −rq + (p + r)·dlt/(2Rm). -/
theorem deriv_upper_level_wrt_field (a b p r q s dlt kap Rm : ℝ) (ha : 0 < a) (hb : 0 < b) (hp : 0 < p) (hr : 0 < r)
    (hq : 0 < q) (hs : 0 < s) (hne : 2 * Rm ≠ 0) (edlt : dlt = (p + r) * b + a * q)
    (ekap : kap = a * √((s + 1 / 2) ^ 2 - q ^ 2)) (eRm : Rm = √(dlt ^ 2 + kap ^ 2)) :
    deriv (fun b ↦ (-a) / 4 - r * b * q + √(((p + r) * b + a * q) ^ 2 + (a * √((s + 1 / 2) ^ 2 - q ^ 2)) ^ 2) / 2) b = (-r) * q + (p + r) * dlt / (2 * Rm) := by
  subst eRm ekap edlt
  have hder : HasDerivAt (fun b ↦ (-a) / 4 - r * b * q + √(((p + r) * b + a * q) ^ 2 + (a * √((s + 1 / 2) ^ 2 - q ^ 2)) ^ 2) / 2) _ b :=
    ((((hasDerivAt_id' _).const_mul r).mul_const q).const_sub ((-a) / 4)).fun_add (((((((hasDerivAt_id' _).const_mul (p + r)).add_const (a * q)).fun_pow 2).add_const ((a * √((s + 1 / 2) ^ 2 - q ^ 2)) ^ 2)).sqrt (by positivity)).div_const 2)
  rw [hder.deriv]
  ring

end BreitRabiLevelsOfADonor
